import Mathlib

/-!
# Oxide cross-section and residual solute in an alloy line with a self-formed barrier

An alloy line, such as Cu–Mg, fills a trench of width w and height H and is uniform along its length. Its solute forms an oxide of thickness d on the floor and both side walls, outside the original trench, with square outer corners. The alloy is the only source of solute, and host atoms stay in the metal. The symbol c0 is the initial atomic fraction of solute. The uptake q is the number of solute atoms taken into the oxide, divided by the original number of all atoms in the metal. The metal thus loses the fraction q of its atoms, all of them solute, and counting atoms gives the residual solute fraction (c0 − q)/(1 − q). The theorems take this expression as given.
-/

open Real

namespace OxideCrossSectionAndResidualSolute

/-- The oxide cross-section, an outer rectangle of w + 2d by H + d minus the trench area wH, equals the thickness d times the coated length w + 2H, plus 2d² for the two corner squares. -/
theorem oxide_cross_section_area (w H d : ℝ) (hw : 0 < w) (hH : 0 < H) (hd : 0 < d) :
    (w + 2 * d) * (H + d) - w * H = d * (w + 2 * H) + 2 * d ^ 2 := by
  ring

/-- For positive c0 and q with q ≠ 1, the residual solute fraction (c0 − q)/(1 − q) minus the plain difference c0 − q equals q times the residual fraction. -/
theorem residual_fraction_minus_plain_difference (q c0 : ℝ) (hq : 0 < q) (hc0 : 0 < c0) (hne : 1 - q ≠ 0) :
    (c0 - q) / (1 - q) - (c0 - q) = q * (c0 - q) / (1 - q) := by
  field_simp
  ring

/-- At a fixed positive initial fraction c0, and for positive q ≠ 1, the derivative of the residual solute fraction with respect to the uptake q is −(1 − c0)/(1 − q)². -/
theorem derivative_of_residual_fraction_with_respect_to_uptake (q c0 : ℝ) (hq : 0 < q) (hc0 : 0 < c0) (hne : 1 - q ≠ 0) (hne1 : (1 - q) ^ 2 ≠ 0) :
    deriv (fun q ↦ (c0 - q) / (1 - q)) q = (-(1 - c0)) / (1 - q) ^ 2 := by
  have hder : HasDerivAt (fun q ↦ (c0 - q) / (1 - q)) _ q :=
    ((hasDerivAt_id' _).const_sub c0).fun_div ((hasDerivAt_id' _).const_sub 1) hne
  rw [hder.deriv]
  ring

end OxideCrossSectionAndResidualSolute
